import Mathlib

/-!
# Filtering of mouth nonuniformity by a deep resist cavity

A resist cavity has vertical walls, a flat floor at height z = 0 and its mouth at z = l, so l is its depth. A field u (concentration in steady diffusion, or solution potential at uniform conductivity) obeys Laplace's equation, vanishes on the floor and is prescribed at the mouth. The walls pass no flux. A lateral mode of wavenumber q > 0 with unit amplitude at the mouth then has amplitude sinh(qz)/sinh(ql) at height z. Its flux into the floor is the diffusivity or conductivity times the z-derivative of this amplitude at z = 0. With the dimensionless depth s = ql, the filter T(s) = s/sinh s is the mode's relative nonuniformity in the floor flux divided by its relative nonuniformity in u at the mouth, each measured against the mean. The theorems compute derivatives of these two given functions.
-/

open Real

namespace FilteringOfMouthNonuniformityByA

/-- For wavenumber q > 0 and cavity depth l > 0, the mode profile sinh(qz)/sinh(ql) has z-derivative q/sinh(ql) at the floor z = 0. -/
theorem mode_profile_slope_at_floor (q l : ℝ) (hq : 0 < q) (hl : 0 < l) :
    deriv (fun z ↦ sinh (q * z) / sinh (q * l)) 0 = q / sinh (q * l) := by
  have hder : HasDerivAt (fun z ↦ sinh (q * z) / sinh (q * l)) _ 0 :=
    ((hasDerivAt_id' _).const_mul q).sinh.div_const (sinh (q * l))
  rw [hder.deriv]
  norm_num

/-- For s > 0, the filter T(s) = s/sinh s has derivative T′(s) = (sinh s − s cosh s)/sinh² s. -/
theorem derivative_of_relative_filter (s : ℝ) (hs : 0 < s) :
    deriv (fun s ↦ s / sinh s) s = (sinh s - s * cosh s) / (sinh s) ^ 2 := by
  have hder : HasDerivAt (fun s ↦ s / sinh s) _ s :=
    (hasDerivAt_id' _).fun_div (hasDerivAt_id' _).sinh (by positivity)
  rw [hder.deriv]
  ring

end FilteringOfMouthNonuniformityByA
